import Mathlib

/-!
# Preferential sputtering of a binary alloy: steady surface composition and relaxation depth

An alloy of A and B (constant atomic density n, uniform bulk fraction x of A) is sputtered by a constant ion flux J with constant yields Y_A, Y_B; r = Y_A/Y_B. A uniformly mixed surface layer of constant thickness w, with fraction y of A, is replenished only by advancing into the bulk. The sputtered flux has A fraction f(y) = ry/(1+(r−1)y), the erosion speed is 1+(r−1)y in units of JY_B/n, and w·dy/dz = x−f(y) at eroded depth z.

Notation: D = x+r(1−x); p = x(1−x); q = r(1−x)/x; kap = p(r−1)²/r; yinf = x/D is the steady surface fraction; Fl = r/D² is λ/w, where small deviations from yinf decay as exp(−z/λ), defining the relaxation depth λ; T = JY_B·t/(nw) is scaled time; yT is y at T, starting from x; yu is y when a share u of the initial deviation x−yinf remains.
-/

open Real

namespace PreferentialSputteringOfABinaryAlloy

/-- At the surface fraction yinf = x/D, the fraction of A in the sputtered flux equals the bulk fraction x. -/
theorem steady_sputtered_flux_has_bulk_composition (x r D yinf : ℝ) (hx : 0 < x) (hr : 0 < r) (hne : D ≠ 0) (hne1 : 1 + (r - 1) * yinf ≠ 0)
    (eD : D = x + r * (1 - x)) (eyinf : yinf = x / D) :
    r * yinf / (1 + (r - 1) * yinf) = x := by
  subst eyinf eD
  grind

/-- The reciprocal of the slope df/dy at the steady surface fraction equals Fl = r/D², the relaxation depth in units of the layer thickness. -/
theorem inverse_flux_slope_eq_scaled_relaxation_depth (x r D Fl yinf : ℝ) (hx : 0 < x) (hr : 0 < r) (hne : D ^ 2 ≠ 0) (hne1 : D ≠ 0)
    (hne2 : deriv (fun y ↦ r * y / (1 + (r - 1) * y)) yinf ≠ 0)
    (hne3 : 1 + (r - 1) * yinf ≠ 0) (eD : D = x + r * (1 - x)) (eFl : Fl = r / D ^ 2)
    (eyinf : yinf = x / D) :
    1 / deriv (fun y ↦ r * y / (1 + (r - 1) * y)) yinf = Fl := by
  subst eyinf eFl eD
  have hder : HasDerivAt (fun y ↦ r * y / (1 + (r - 1) * y)) _ (x / (x + r * (1 - x))) :=
    ((hasDerivAt_id' _).const_mul r).fun_div (((hasDerivAt_id' _).const_mul (r - 1)).const_add 1) (by positivity)
  rw [hder.deriv]
  grind

/-- Exchanging the labels A and B, which replaces x by 1−x and r by 1/r, leaves λ/w unchanged. -/
theorem relaxation_depth_invariant_under_component_exchange (x r D Fl : ℝ) (hx : 0 < x) (hr : 0 < r) (hne : D ^ 2 ≠ 0)
    (hne1 : (1 - x + x / r) ^ 2 ≠ 0) (eD : D = x + r * (1 - x)) (eFl : Fl = r / D ^ 2) :
    1 / r / (1 - x + x / r) ^ 2 = Fl := by
  subst eFl eD
  field_simp
  ring

/-- For T > 0, the surface fraction yT = yinf + (x−yinf)·exp(−DT) satisfies the layer's balance in scaled time, dyT/dT = x(1+(r−1)yT) − r·yT: the intake of A from the bulk minus its loss by sputtering. -/
theorem exponential_transient_solves_layer_balance (x r T D yinf yT : ℝ) (hx : 0 < x) (hr : 0 < r) (hT : 0 < T) (hne : D ≠ 0)
    (hne1 : x + r * (1 - x) ≠ 0) (eD : D = x + r * (1 - x)) (eyinf : yinf = x / D)
    (eyT : yT = yinf + (x - yinf) * exp ((-D) * T)) :
    deriv (fun T ↦ x / (x + r * (1 - x)) + (x - x / (x + r * (1 - x))) * exp ((-(x + r * (1 - x))) * T)) T = x * (1 + (r - 1) * yT) - r * yT := by
  subst eyT eyinf eD
  have hder : HasDerivAt (fun T ↦ x / (x + r * (1 - x)) + (x - x / (x + r * (1 - x))) * exp ((-(x + r * (1 - x))) * T)) _ T :=
    (((hasDerivAt_id' _).const_mul (-(x + r * (1 - x)))).exp.const_mul (x - x / (x + r * (1 - x)))).const_add (x / (x + r * (1 - x)))
  rw [hder.deriv]
  field_simp
  ring

/-- The initial surface fraction x minus the steady surface fraction equals p(r−1)/D. -/
theorem total_change_of_surface_fraction (x r D p yinf : ℝ) (hx : 0 < x) (hr : 0 < r) (hne : D ≠ 0) (eD : D = x + r * (1 - x))
    (ep : p = x * (1 - x)) (eyinf : yinf = x / D) :
    x - yinf = p * (r - 1) / D := by
  subst eyinf ep eD
  field_simp
  ring

/-- When a share u of the initial deviation remains, the erosion speed in units of JY_B/n is its steady value r/D times 1 + kap·u. -/
theorem erosion_speed_linear_in_remaining_deviation (x u r D p kap yinf yu : ℝ) (hx : 0 < x) (hu : 0 < u) (hr : 0 < r) (hne : D ≠ 0)
    (eD : D = x + r * (1 - x)) (ep : p = x * (1 - x)) (ekap : kap = p * (r - 1) ^ 2 / r)
    (eyinf : yinf = x / D) (eyu : yu = yinf + (x - yinf) * u) :
    1 + (r - 1) * yu = r / D * (1 + kap * u) := by
  subst eyu eyinf ekap ep eD
  field_simp
  ring

/-- For T > 0, the expression (r/D²)·[DT + kap·(1−exp(−DT))] for the scaled eroded depth z/w has as its derivative with respect to T the scaled erosion speed 1+(r−1)yT. -/
theorem eroded_depth_formula_has_erosion_speed_as_derivative (x r T D yinf yT : ℝ) (hx : 0 < x) (hr : 0 < r) (hT : 0 < T) (hne : D ≠ 0)
    (hne1 : (x + r * (1 - x)) ^ 2 ≠ 0) (eD : D = x + r * (1 - x)) (eyinf : yinf = x / D)
    (eyT : yT = yinf + (x - yinf) * exp ((-D) * T)) :
    deriv (fun T ↦ r / (x + r * (1 - x)) ^ 2 * ((x + r * (1 - x)) * T + x * (1 - x) * (r - 1) ^ 2 / r * (1 - exp ((-(x + r * (1 - x))) * T)))) T = 1 + (r - 1) * yT := by
  subst eyT eyinf eD
  have hder : HasDerivAt (fun T ↦ r / (x + r * (1 - x)) ^ 2 * ((x + r * (1 - x)) * T + x * (1 - x) * (r - 1) ^ 2 / r * (1 - exp ((-(x + r * (1 - x))) * T)))) _ T :=
    (((hasDerivAt_id' _).const_mul (x + r * (1 - x))).fun_add ((((hasDerivAt_id' _).const_mul (-(x + r * (1 - x)))).exp.const_sub 1).const_mul (x * (1 - x) * (r - 1) ^ 2 / r))).const_mul (r / (x + r * (1 - x)) ^ 2)
  rw [hder.deriv]
  field_simp
  ring

/-- With the yield ratio written as r = qx/(1−x), the scaled relaxation depth λ/w equals q/(p(1+q)²). -/
theorem relaxation_depth_in_terms_of_q (x q p : ℝ) (hx : 0 < x) (hq : 0 < q) (hne : (x + q * x / (1 - x) * (1 - x)) ^ 2 ≠ 0)
    (hne1 : 1 - x ≠ 0) (hne2 : p * (1 + q) ^ 2 ≠ 0) (ep : p = x * (1 - x)) :
    q * x / (1 - x) / (x + q * x / (1 - x) * (1 - x)) ^ 2 = q / (p * (1 + q) ^ 2) := by
  subst ep
  field_simp

/-- The scaled relaxation depth λ/w equals yinf(1−yinf) divided by x(1−x). -/
theorem relaxation_depth_in_terms_of_steady_surface_fraction (x r D Fl p yinf : ℝ) (hx : 0 < x) (hr : 0 < r) (hne : D ^ 2 ≠ 0) (hne1 : D ≠ 0)
    (hne2 : p ≠ 0) (eD : D = x + r * (1 - x)) (eFl : Fl = r / D ^ 2) (ep : p = x * (1 - x))
    (eyinf : yinf = x / D) :
    Fl = yinf * (1 - yinf) / p := by
  subst eyinf ep eFl eD
  grind

/-- At equal yields, r = 1, the derivative of x − yinf with respect to r at fixed x is p = x(1−x). -/
theorem slope_of_total_change_at_equal_yields (x p : ℝ) (hx : 0 < x) (hne : x + 1 * (1 - x) ≠ 0) (ep : p = x * (1 - x)) :
    deriv (fun r ↦ x - x / (x + r * (1 - x))) 1 = p := by
  subst ep
  have hder : HasDerivAt (fun r ↦ x - x / (x + r * (1 - x))) _ 1 :=
    ((hasDerivAt_const _ x).fun_div (((hasDerivAt_id' _).mul_const (1 - x)).const_add x) (by positivity)).const_sub x
  rw [hder.deriv]
  ring

/-- At equal yields, r = 1, the derivative of λ/w with respect to r at fixed x is −(1−2x). -/
theorem slope_of_relaxation_depth_at_equal_yields (x : ℝ) (hx : 0 < x) (hne : (x + 1 * (1 - x)) ^ 2 ≠ 0) :
    deriv (fun r ↦ r / (x + r * (1 - x)) ^ 2) 1 = -(1 - 2 * x) := by
  have hder : HasDerivAt (fun r ↦ r / (x + r * (1 - x)) ^ 2) _ 1 :=
    (hasDerivAt_id' _).fun_div ((((hasDerivAt_id' _).mul_const (1 - x)).const_add x).fun_pow 2) (by positivity)
  rw [hder.deriv]
  ring

/-- The derivative of the steady surface fraction with respect to the bulk fraction x, at fixed yield ratio, equals λ/w. -/
theorem composition_derivative_of_steady_fraction_eq_scaled_relaxation_depth (x r D Fl : ℝ) (hx : 0 < x) (hr : 0 < r) (hne : D ^ 2 ≠ 0) (hne1 : x + r * (1 - x) ≠ 0)
    (eD : D = x + r * (1 - x)) (eFl : Fl = r / D ^ 2) :
    deriv (fun x ↦ x / (x + r * (1 - x))) x = Fl := by
  subst eFl eD
  have hder : HasDerivAt (fun x ↦ x / (x + r * (1 - x))) _ x :=
    (hasDerivAt_id' _).fun_div ((hasDerivAt_id' _).fun_add (((hasDerivAt_id' _).const_sub 1).const_mul r)) hne1
  rw [hder.deriv]
  ring

end PreferentialSputteringOfABinaryAlloy
